import Mathlib

/-!
# Displacive coherent phonon driven by decaying carriers

A laser pulse at time t = 0 excites carriers that drive an undamped classical optical mode of a crystal, initially at rest. Per cell, M is the effective mass and n the number of electron–hole pairs; w is the angular frequency and g the coupling, a force per pair. At displacement y from the unexcited equilibrium, the potential energy per cell is taken as ½Mw²y² − gny, omitting a term independent of y. The population decays as n₀ exp(−bt), with rate b, and A = gn₀/(Mw²) is the initial shift of the minimum. Newton's law, ẍ + w²x = w²A exp(−bt), with x(0) = ẋ(0) = 0, gives the displacement x(t) = K[exp(−bt) − cos wt + (b/w) sin wt], where K = Aw²/(w² + b²) is the initial value of its non-oscillating part. The theorems take this expression as given, with all parameters positive.
-/

open Real

namespace DisplaciveCoherentPhononDrivenByDecaying

/-- The harmonic potential with linear carrier coupling equals a parabola of the same curvature Mw², centred at gn/(Mw²) and lowered by g²n²/(2Mw²). -/
theorem potential_eq_shifted_parabola (w M g n y : ℝ) (hw : 0 < w) (hM : 0 < M) (hg : 0 < g) (hn : 0 < n) :
    M * w ^ 2 * y ^ 2 / 2 - g * n * y = M * w ^ 2 * (y - g * n / (M * w ^ 2)) ^ 2 / 2 - g ^ 2 * n ^ 2 / (2 * M * w ^ 2) := by
  field_simp
  ring

/-- The force on the mode, minus the derivative of the potential with respect to y, equals −Mw² times the displacement from the shifted minimum gn/(Mw²). -/
theorem force_restores_toward_shifted_minimum (w M g n y : ℝ) (hw : 0 < w) (hM : 0 < M) (hg : 0 < g) (hn : 0 < n) :
    -deriv (fun y ↦ M * w ^ 2 * y ^ 2 / 2 - g * n * y) y = (-M) * w ^ 2 * (y - g * n / (M * w ^ 2)) := by
  have hder : HasDerivAt (fun y ↦ M * w ^ 2 * y ^ 2 / 2 - g * n * y) _ y :=
    ((((hasDerivAt_id' _).fun_pow 2).const_mul (M * w ^ 2)).div_const 2).fun_sub ((hasDerivAt_id' _).const_mul (g * n))
  rw [hder.deriv]
  field_simp
  ring

/-- The expression x(t) for the displacement satisfies the initial condition x(0) = 0. -/
theorem displacement_vanishes_at_excitation (w b A : ℝ) (hw : 0 < w) (hb : 0 < b) (hA : 0 < A) :
    A * w ^ 2 / (w ^ 2 + b ^ 2) * (exp ((-b) * 0) - cos (w * 0) + b / w * sin (w * 0)) = 0 := by
  norm_num

/-- For t > 0, the velocity of the mode, the time derivative of x(t), equals K[−b exp(−bt) + w sin wt + b cos wt]. -/
theorem mode_velocity_after_pulse (t w b A K : ℝ) (ht : 0 < t) (hw : 0 < w) (hb : 0 < b) (hA : 0 < A)
    (eK : K = A * w ^ 2 / (w ^ 2 + b ^ 2)) :
    deriv (fun t ↦ A * w ^ 2 / (w ^ 2 + b ^ 2) * (exp ((-b) * t) - cos (w * t) + b / w * sin (w * t))) t = K * ((-b) * exp ((-b) * t) + w * sin (w * t) + b * cos (w * t)) := by
  subst eK
  have hder : HasDerivAt (fun t ↦ A * w ^ 2 / (w ^ 2 + b ^ 2) * (exp ((-b) * t) - cos (w * t) + b / w * sin (w * t))) _ t :=
    ((((hasDerivAt_id' _).const_mul (-b)).exp.fun_sub ((hasDerivAt_id' _).const_mul w).cos).fun_add (((hasDerivAt_id' _).const_mul w).sin.const_mul (b / w))).const_mul (A * w ^ 2 / (w ^ 2 + b ^ 2))
  rw [hder.deriv]
  field_simp
  ring

end DisplaciveCoherentPhononDrivenByDecaying
